import Mathlib

/-!
# Smoothing of a wavy silicon surface by diffusion-limited oxidation

An oxide layer grows into silicon whose surface carries a small wave of wavenumber k. Oxidant diffuses quasi-steadily from the outer surface, where its concentration is constant, to the inner oxide–silicon interface, where it is consumed at once. The oxide takes up the volume of the silicon it replaces, and the waves are treated to first order in their amplitude.

The mean oxide thickness is s, the outer surface has amplitude a, and bt is the amplitude of the inner interface at thickness s. In the second theorem the inner interface lies at depth z = s + ep·b·cos(kx), where x is the position along the surface, b an amplitude and ep a dimensionless factor that scales the wave. The time-integrated oxidant concentration, suitably scaled, is w = (s − z)²/2 + ep·(b/k)·sinh(k(s − z))·cos(kx).
-/

open Real

namespace SmoothingOfAWavySiliconSurface

/-- The inner-interface amplitude a·ks/sinh(ks), as a function of the mean oxide thickness s, satisfies the growth equation db/ds = k(a − b·cosh(ks))/sinh(ks). -/
theorem interface_amplitude_satisfies_growth_equation (s k a bt : ℝ) (hs : 0 < s) (hk : 0 < k) (ha : 0 < a)
    (ebt : bt = a * k * s / sinh (k * s)) :
    deriv (fun s ↦ a * k * s / sinh (k * s)) s = k * (a - bt * cosh (k * s)) / sinh (k * s) := by
  subst ebt
  have hder : HasDerivAt (fun s ↦ a * k * s / sinh (k * s)) _ s :=
    ((hasDerivAt_id' _).const_mul (a * k)).fun_div ((hasDerivAt_id' _).const_mul k).sinh (by positivity)
  rw [hder.deriv]
  field_simp

/-- At the wavy inner interface, the scaled time-integrated concentration w has zero derivative with respect to the wave's scale factor ep at ep = 0. -/
theorem integrated_concentration_at_interface_has_no_first_order_term (x s k b : ℝ) (hx : 0 < x) (hs : 0 < s) (hk : 0 < k) (hb : 0 < b) :
    deriv (fun ep ↦ (s - (s + ep * b * cos (k * x))) ^ 2 / 2 + ep * (b / k) * sinh (k * (s - (s + ep * b * cos (k * x)))) * cos (k * x)) 0 = 0 := by
  have hder : HasDerivAt (fun ep ↦ (s - (s + ep * b * cos (k * x))) ^ 2 / 2 + ep * (b / k) * sinh (k * (s - (s + ep * b * cos (k * x)))) * cos (k * x)) _ 0 :=
    (((((((hasDerivAt_id' _).mul_const b).mul_const (cos (k * x))).const_add s).const_sub s).fun_pow 2).div_const 2).fun_add ((((hasDerivAt_id' _).mul_const (b / k)).fun_mul ((((((hasDerivAt_id' _).mul_const b).mul_const (cos (k * x))).const_add s).const_sub s).const_mul k).sinh).mul_const (cos (k * x)))
  rw [hder.deriv]
  norm_num

end SmoothingOfAWavySiliconSurface
